import Mathlib

/-!
# Dark-state polariton: error of adiabatic transport, pulse spreading and mixing angle

A weak probe and a uniform control field resonantly drive fixed three-level atoms. The dark polariton mixes probe and spin wave and does not couple to the excited level.

Gs is the collective probe coupling, Os the control Rabi frequency (matrix element −ħ·Os/2), Ws = √(Gs²+Os²/4), and th the mixing angle, with Gs = Ws·sin(th) and Os/2 = Ws·cos(th). cs is the speed of light; gm is the optical coherence's decay rate, half the excited population's decay rate.

For one wave number q, the error is the exact solution minus an adiabatic trial solution. Its optical-coherence component is δ₃ = d1+i·d2, and r = r1+i·r2 is the residual the trial solution leaves in that coherence's equation. At constant control, the dark mode's amplitude decays at the rate Dq² to leading order; D is the spreading coefficient.
-/

open Real

namespace DarkStatePolaritonErrorOfAdiabatic

/-- For gm > 0, the expression −2·gm·|δ₃|² − 2·Re(δ₃* r) for the growth rate of the squared error equals |r|²/(2·gm) − 2·gm·|δ₃ + r/(2·gm)|². The identity is written in real and imaginary parts. -/
theorem error_growth_rate_completed_square (gm d1 d2 r1 r2 : ℝ) (hgm : 0 < gm) :
    (-2) * gm * (d1 ^ 2 + d2 ^ 2) - 2 * (d1 * r1 + d2 * r2) = (r1 ^ 2 + r2 ^ 2) / (2 * gm) - 2 * gm * ((d1 + r1 / (2 * gm)) ^ 2 + (d2 + r2 / (2 * gm)) ^ 2) := by
  field_simp
  ring

/-- The spreading coefficient D = gm·cs²·sin²(th)·cos²(th)/Ws² equals v·ℓ·sin⁴(th), where v = cs·cos²(th) is the polariton velocity and ℓ = gm·cs/(Ws·sin(th))² is the amplitude absorption length. -/
theorem spreading_coefficient_via_velocity_and_absorption_length (cs gm Ws th : ℝ) (hcs : 0 < cs) (hgm : 0 < gm) (hWs : 0 < Ws) (hth : 0 < th)
    (hne : (Ws * sin th) ^ 2 ≠ 0) :
    gm * cs ^ 2 * (sin th) ^ 2 * (cos th) ^ 2 / Ws ^ 2 = cs * (cos th) ^ 2 * (gm * cs / (Ws * sin th) ^ 2) * (sin th) ^ 4 := by
  field_simp

/-- For positive Gs and Os, the derivative of the mixing angle arctan(2·Gs/Os) with respect to the control Rabi frequency Os, at fixed Gs, is −Gs/(2·(Gs² + Os²/4)). -/
theorem mixing_angle_derivative_wrt_control_rabi_frequency (Gs Os : ℝ) (hGs : 0 < Gs) (hOs : 0 < Os) :
    deriv (fun Os ↦ arctan (2 * Gs / Os)) Os = (-Gs) / (2 * (Gs ^ 2 + Os ^ 2 / 4)) := by
  have hder : HasDerivAt (fun Os ↦ arctan (2 * Gs / Os)) _ Os :=
    ((hasDerivAt_const _ (2 * Gs)).fun_div (hasDerivAt_id' _) (by positivity)).arctan
  rw [hder.deriv]
  field_simp
  ring

end DarkStatePolaritonErrorOfAdiabatic
